import Mathlib

/-!
# Scatter from a multilayer mirror with partly correlated interface roughness

A deep Mo/Si multilayer mirror reflects light in phase from its interfaces. Interface j, counted from the top, contributes the amplitude uʲ, where u is the amplitude factor per interface (physically 0 < u < 1). The roughness is small and has the same power spectrum at every interface. Only single scattering near the specular direction is considered. Each interface inherits part of the profile beneath it: at a given spatial frequency, w is the roughness correlation of neighbouring interfaces, and interfaces d apart have correlation wᵈ.

The scatter ratio is the scatter relative to that of a stack repeating one profile at all interfaces. Summing over all pairs of interfaces gives

Rs = (1 − u)/(1 + u) · (1 + uw)/(1 − uw).

The theorems take this expression as given. Independent interfaces correspond to w = 0, fully replicated roughness to w = 1.
-/

open Real

namespace ScatterFromAMultilayerMirrorWith

/-- For u > 0, the derivative of the scatter ratio with respect to the neighbour correlation w at w = 0 is 2u(1 − u)/(1 + u). -/
theorem scatter_ratio_slope_at_independent_interfaces (u : ℝ) (hu : 0 < u) (hne : 1 - u * 0 ≠ 0) :
    deriv (fun w ↦ (1 - u) / (1 + u) * (1 + u * w) / (1 - u * w)) 0 = 2 * u * (1 - u) / (1 + u) := by
  have hder : HasDerivAt (fun w ↦ (1 - u) / (1 + u) * (1 + u * w) / (1 - u * w)) _ 0 :=
    ((((hasDerivAt_id' _).const_mul u).const_add 1).const_mul ((1 - u) / (1 + u))).fun_div (((hasDerivAt_id' _).const_mul u).const_sub 1) (by positivity)
  rw [hder.deriv]
  ring

/-- For positive u and w with uw ≠ 1, the scatter ratio Rs differs from the fully replicated value 1 by 1 − Rs = 2u(1 − w)/[(1 + u)(1 − uw)]. -/
theorem scatter_shortfall_from_full_replication (u w Rs : ℝ) (hu : 0 < u) (hw : 0 < w) (hne : 1 - u * w ≠ 0)
    (hne1 : (1 + u) * (1 - u * w) ≠ 0)
    (eRs : Rs = (1 - u) / (1 + u) * (1 + u * w) / (1 - u * w)) :
    1 - Rs = 2 * u * (1 - w) / ((1 + u) * (1 - u * w)) := by
  subst eRs
  field_simp
  ring

/-- For u > 0 and u ≠ 1, the derivative of the scatter ratio with respect to the neighbour correlation w at w = 1 is 2u/(1 − u²). -/
theorem scatter_ratio_slope_at_full_replication (u : ℝ) (hu : 0 < u) (hne : 1 - u * 1 ≠ 0) (hne1 : 1 - u ^ 2 ≠ 0) :
    deriv (fun w ↦ (1 - u) / (1 + u) * (1 + u * w) / (1 - u * w)) 1 = 2 * u / (1 - u ^ 2) := by
  have hder : HasDerivAt (fun w ↦ (1 - u) / (1 + u) * (1 + u * w) / (1 - u * w)) _ 1 :=
    ((((hasDerivAt_id' _).const_mul u).const_add 1).const_mul ((1 - u) / (1 + u))).fun_div (((hasDerivAt_id' _).const_mul u).const_sub 1) (by positivity)
  rw [hder.deriv]
  grind

/-- For u > 0, the scatter ratio equals 1/2 when the neighbour correlation is set to (3u − 1)/[u(3 − u)], provided the denominators are nonzero. -/
theorem scatter_ratio_eq_half_at_half_scatter_correlation (u : ℝ) (hu : 0 < u) (hne : 1 - u * ((3 * u - 1) / (u * (3 - u))) ≠ 0)
    (hne1 : u * (3 - u) ≠ 0) :
    (1 - u) / (1 + u) * (1 + u * ((3 * u - 1) / (u * (3 - u)))) / (1 - u * ((3 * u - 1) / (u * (3 - u)))) = 1 / 2 := by
  grind

end ScatterFromAMultilayerMirrorWith
